import Mathlib

/-!
# Sleep-transistor sizing: current balance and delay penalty

A logic block at supply voltage V returns its current to ground through an n-channel sleep transistor, the footer, raising the virtual ground between them to the voltage x. With threshold voltages V_L (logic) and V_H (footer), the overdrives are a = V − V_L and b = V − V_H. The block delivers the steady, velocity-saturated current kj·(a − x), where kj is the constant combined strength of its conducting transistors. In the gradual-channel model, for x < b, the footer carries p·(b·x − x²/2), where p = μ·C_ox·W/L, with constant mobility μ, gate capacitance per area C_ox, channel width W and length L. The operating point is where these currents are equal. The delay penalty y is the fractional increase of the block's delay over its value at x = 0. Speed being the reciprocal of delay, the fractional speed loss is s = y/(1 + y).
-/

open Real

namespace SleepTransistorSizingCurrentBalanceAnd

/-- For a positive delay penalty y and the speed loss s = y/(1 + y), the ratio (1 − s)/s equals 1/y. -/
theorem speed_ratio_over_speed_loss_eq_inverse_delay_penalty (y : ℝ) (hy : 0 < y) :
    (1 - y / (1 + y)) / (y / (1 + y)) = 1 / y := by
  field_simp
  ring

/-- For positive kj, a, b, p and x, the derivative of the footer current minus the block current with respect to the virtual-ground voltage x is p·(b − x) + kj. -/
theorem slope_of_footer_current_minus_block_current (kj a b x p : ℝ) (hkj : 0 < kj) (ha : 0 < a) (hb : 0 < b) (hx : 0 < x) (hp : 0 < p) :
    deriv (fun x ↦ p * (b * x - x ^ 2 / 2) - kj * (a - x)) x = p * (b - x) + kj := by
  have hder : HasDerivAt (fun x ↦ p * (b * x - x ^ 2 / 2) - kj * (a - x)) _ x :=
    ((((hasDerivAt_id' _).const_mul b).fun_sub (((hasDerivAt_id' _).fun_pow 2).div_const 2)).const_mul p).fun_sub (((hasDerivAt_id' _).const_sub a).const_mul kj)
  rw [hder.deriv]
  ring

end SleepTransistorSizingCurrentBalanceAnd
